import Mathlib

/-!
# Pople's perturbation theory of a multipolar fluid: angular factors, free energy and critical-point conditions

Point dipoles and quadrupoles on rigid linear molecules perturb an isotropic reference fluid. t1, t2 are two molecules' polar angles about the direction from centre 1 to centre 2, ph their azimuth difference; La, Lb are the Legendre polynomials P₂(cos t1), P₂(cos t2). t is 1/(k_BT), lam multiplies the perturbation, and w1, w2, w3 are its energies in three equally likely reference states. For a temperature-independent reference pair distribution g₀, the second-order free energy at fixed density is −m/Tt, with temperature Tt and constant m > 0.

Quadrupolar hard spheres (diameter σ, quadrupole Q, packing fraction et) with mean-field attraction −k_BTₐ·et per molecule have model reduced pressure p = H − taugen·et² − Kgen·(et² + 2·bb·et³). Here taugen = Tₐ/T, Kgen = (12/5)(Q²/(k_BTσ⁵))², and ∫g₀r⁻¹⁰d³r ∝ 1 + bb·et to first order. Hp, Hpp stand for the hard-sphere term H's first and second et-derivatives.
-/

open Real

namespace PopleSPerturbationTheoryOfA

/-- With cᵢ the cosines of the polar angles and c₁₂ = cos t1 cos t2 + sin t1 sin t2 cos ph, the dipole–dipole angular factor c₁₂ − 3c₁c₂ equals −2 cos t1 cos t2 + sin t1 sin t2 cos ph. -/
theorem dipole_dipole_factor_in_polar_angles (t1 t2 ph : ℝ) (ht1 : 0 < t1) (ht2 : 0 < t2) (hph : 0 < ph) :
    cos t1 * cos t2 + sin t1 * sin t2 * cos ph - 3 * cos t1 * cos t2 = (-2) * cos t1 * cos t2 + sin t1 * sin t2 * cos ph := by
  ring

/-- The angular factor for the dipole of molecule 1 and the quadrupole of molecule 2 equals 3 cos t1 P₂(cos t2) − 3 sin t1 sin t2 cos t2 cos ph. -/
theorem dipole_quadrupole_factor_in_legendre_form (t1 t2 ph Lb : ℝ) (ht1 : 0 < t1) (ht2 : 0 < t2) (hph : 0 < ph)
    (eLb : Lb = (3 * (cos t2) ^ 2 - 1) / 2) :
    3 / 2 * (cos t1 * (5 * (cos t2) ^ 2 - 1) - 2 * cos t2 * (cos t1 * cos t2 + sin t1 * sin t2 * cos ph)) = 3 * cos t1 * Lb - 3 * sin t1 * sin t2 * cos t2 * cos ph := by
  subst eLb
  ring

/-- The angular factor for the quadrupole of molecule 1 and the dipole of molecule 2 equals −3 cos t2 P₂(cos t1) + 3 sin t1 sin t2 cos t1 cos ph. -/
theorem quadrupole_dipole_factor_in_legendre_form (t1 t2 ph La : ℝ) (ht1 : 0 < t1) (ht2 : 0 < t2) (hph : 0 < ph)
    (eLa : La = (3 * (cos t1) ^ 2 - 1) / 2) :
    (-3) / 2 * (cos t2 * (5 * (cos t1) ^ 2 - 1) - 2 * cos t1 * (cos t1 * cos t2 + sin t1 * sin t2 * cos ph)) = (-3) * cos t2 * La + 3 * sin t1 * sin t2 * cos t1 * cos ph := by
  subst eLa
  ring

/-- For three equally likely reference states, the derivative of the free-energy change −(1/t) ln⟨exp(−t·lam·w)⟩ with respect to lam at lam = 0 is the mean perturbation energy (w1 + w2 + w3)/3. -/
theorem three_state_first_order_free_energy_eq_mean_perturbation (t w1 w2 w3 : ℝ) (ht : 0 < t) :
    deriv (fun lam ↦ (-log ((exp ((-t) * lam * w1) + exp ((-t) * lam * w2) + exp ((-t) * lam * w3)) / 3)) / t) 0 = (w1 + w2 + w3) / 3 := by
  have hder : HasDerivAt (fun lam ↦ (-log ((exp ((-t) * lam * w1) + exp ((-t) * lam * w2) + exp ((-t) * lam * w3)) / 3)) / t) _ 0 :=
    (((((((hasDerivAt_id' _).const_mul (-t)).mul_const w1).exp.fun_add (((hasDerivAt_id' _).const_mul (-t)).mul_const w2).exp).fun_add (((hasDerivAt_id' _).const_mul (-t)).mul_const w3).exp).div_const 3).log (by positivity)).fun_neg.div_const t
  rw [hder.deriv]
  field_simp
  ring

/-- For a free-energy term A₂ = −m/Tt, the entropy contribution −dA₂/dTt equals A₂/Tt. -/
theorem second_order_entropy_eq_free_energy_div_temperature (m Tt : ℝ) (hm : 0 < m) (hTt : 0 < Tt) :
    -deriv (fun Tt ↦ (-m) / Tt) Tt = (-m) / Tt / Tt := by
  have hder : HasDerivAt (fun Tt ↦ (-m) / Tt) _ Tt :=
    (hasDerivAt_const _ (-m)).fun_div (hasDerivAt_id' _) (by positivity)
  rw [hder.deriv]
  ring

/-- For a free-energy term A₂ = −m/Tt, the internal-energy contribution A₂ − Tt·dA₂/dTt equals 2A₂. -/
theorem second_order_energy_eq_twice_free_energy (m Tt : ℝ) (hm : 0 < m) (hTt : 0 < Tt) :
    (-m) / Tt - Tt * deriv (fun Tt ↦ (-m) / Tt) Tt = 2 * ((-m) / Tt) := by
  have hder : HasDerivAt (fun Tt ↦ (-m) / Tt) _ Tt :=
    (hasDerivAt_const _ (-m)).fun_div (hasDerivAt_id' _) (by positivity)
  rw [hder.deriv]
  field_simp
  ring

/-- For positive et, bb, Hp and Hpp, the values Kgen = (et·Hpp − Hp)/(6·bb·et²) and taugen = Hpp/2 − Kgen·(1 + 6·bb·et) satisfy Hp = 2·taugen·et + Kgen·(2·et + 6·bb·et²), the condition that the first derivative of p with respect to et vanishes. -/
theorem critical_parameters_satisfy_zero_slope_condition (et bb Hp Hpp Kgen taugen : ℝ) (het : 0 < et) (hbb : 0 < bb) (hHp : 0 < Hp)
    (hHpp : 0 < Hpp) (eKgen : Kgen = (et * Hpp - Hp) / (6 * bb * et ^ 2))
    (etaugen : taugen = Hpp / 2 - Kgen * (1 + 6 * bb * et)) :
    Hp = 2 * taugen * et + Kgen * (2 * et + 6 * bb * et ^ 2) := by
  subst etaugen eKgen
  field_simp
  ring

/-- The same values of Kgen and taugen satisfy Hpp = 2·taugen + Kgen·(2 + 12·bb·et), the condition that the second derivative of p with respect to et vanishes. -/
theorem critical_parameters_satisfy_zero_curvature_condition (et bb Hp Hpp Kgen taugen : ℝ) (het : 0 < et) (hbb : 0 < bb) (hHp : 0 < Hp)
    (hHpp : 0 < Hpp) (eKgen : Kgen = (et * Hpp - Hp) / (6 * bb * et ^ 2))
    (etaugen : taugen = Hpp / 2 - Kgen * (1 + 6 * bb * et)) :
    Hpp = 2 * taugen + Kgen * (2 + 12 * bb * et) := by
  subst etaugen eKgen
  ring

end PopleSPerturbationTheoryOfA
